import Mathlib

/-!
# Logarithmic derivatives of the l = 1 envelopes of augmented spherical waves

An augmented spherical wave joins, with equal value and slope, a regular solution of the radial Schrödinger equation inside an atomic sphere of radius s to an envelope that solves the Helmholtz equation with wave number squared −q². For angular momentum l = 1, the Hankel and Bessel envelopes are, up to constant factors, H = (1 + xr)·exp(−xr)/r² and J = (xr·cosh(xr) − sinh(xr))/r². Here x = qs > 0 is the dimensionless envelope parameter, and r is the distance from the centre in units of s, so the surface lies at r = 1. DH and DJ are the surface logarithmic derivatives r·(dH/dr)/H and r·(dJ/dr)/J at r = 1, which fix the energies of the augmented functions. Their closed forms in x enter as hypotheses.
-/

open Real

namespace LogarithmicDerivativesOfTheLEnvelopes

/-- For x > 0, the logarithmic derivative r·(dH/dr)/H of the l = 1 Hankel envelope at the sphere surface r = 1 equals DH = −2 − x²/(1 + x). -/
theorem hankel_envelope_surface_log_derivative (x DH : ℝ) (hx : 0 < x) (eDH : DH = (-2) - x ^ 2 / (1 + x)) :
    1 * deriv (fun r ↦ (1 + x * r) * exp ((-x) * r) / r ^ 2) 1 / ((1 + x * 1) * exp ((-x) * 1) / 1 ^ 2) = DH := by
  subst eDH
  have hder : HasDerivAt (fun r ↦ (1 + x * r) * exp ((-x) * r) / r ^ 2) _ 1 :=
    ((((hasDerivAt_id' _).const_mul x).const_add 1).fun_mul ((hasDerivAt_id' _).const_mul (-x)).exp).fun_div ((hasDerivAt_id' _).fun_pow 2) (by positivity)
  rw [hder.deriv]
  field_simp
  ring

/-- For x > 0 and x·cosh x − sinh x ≠ 0, the l = 1 Bessel surface logarithmic derivative DJ = −2 + x²·sinh x/(x·cosh x − sinh x) satisfies the Riccati equation x·dDJ/dx = x² + 2 − DJ·(DJ + 1). -/
theorem bessel_surface_log_derivative_satisfies_riccati (x DJ : ℝ) (hx : 0 < x) (hne : x * cosh x - sinh x ≠ 0)
    (eDJ : DJ = (-2) + x ^ 2 * sinh x / (x * cosh x - sinh x)) :
    x * deriv (fun x ↦ (-2) + x ^ 2 * sinh x / (x * cosh x - sinh x)) x = x ^ 2 + 2 - DJ * (DJ + 1) := by
  subst eDJ
  have hder : HasDerivAt (fun x ↦ (-2) + x ^ 2 * sinh x / (x * cosh x - sinh x)) _ x :=
    ((((hasDerivAt_id' _).fun_pow 2).fun_mul (hasDerivAt_id' _).sinh).fun_div (((hasDerivAt_id' _).fun_mul (hasDerivAt_id' _).cosh).fun_sub (hasDerivAt_id' _).sinh) hne).const_add (-2)
  rw [hder.deriv]
  field_simp
  ring

end LogarithmicDerivativesOfTheLEnvelopes
